import Mathlib

/-!
# Write error rate of a perpendicular magnet released from a current-pinned in-plane state

A spin-orbit current pulse pins a perpendicular macrospin near the film plane; after turn-off it falls to either pole under isotropic white thermal noise. Here z is the out-of-plane component of the unit magnetisation, al the damping, Dl the zero-current barrier over the thermal energy, Ds the diffusion constant on the sphere in reduced time, and a the damping-like torque field (Landau–Lifshitz form) over the anisotropy field.

The following is taken as given. For a high barrier, a long pulse, a small out-of-plane spin component s_z and linearised motion about a stable pinned state, the write error rate is ½erfc(s_z√(Dl·r)), with r = a/(a−al). A field-like torque b, in units of the anisotropy field, replaces r by R = ρ²(2a−al)/(2a+al·ρ), where ρ = (a²+b²)/(a²+b²−a·al−b). A purely damping-like torque in the Gilbert equation corresponds to b = −al·a.
-/

open Real

namespace WriteErrorRateOfAPerpendicular

/-- For the zero-current Boltzmann weight p = exp(Dl·z²) and the diffusion constant Ds = al/(2·Dl), the diffusion term Ds·dp/dz equals the damping drift term al·z·p at every z > 0. -/
theorem diffusion_balances_damping_drift_for_boltzmann_weight (z al Dl Ds : ℝ) (hz : 0 < z) (hal : 0 < al) (hDl : 0 < Dl) (eDs : Ds = al / (2 * Dl)) :
    Ds * deriv (fun z ↦ exp (Dl * z ^ 2)) z = al * z * exp (Dl * z ^ 2) := by
  subst eDs
  have hder : HasDerivAt (fun z ↦ exp (Dl * z ^ 2)) _ z :=
    (((hasDerivAt_id' _).fun_pow 2).const_mul Dl).exp
  rw [hder.deriv]
  field_simp
  ring

/-- For a ≠ al, the derivative of the factor r = a/(a−al) with respect to the drive a is −al/(a−al)². -/
theorem derivative_of_error_rate_factor_with_respect_to_drive (a al : ℝ) (ha : 0 < a) (hal : 0 < al) (hne : a - al ≠ 0) (hne1 : (a - al) ^ 2 ≠ 0) :
    deriv (fun a ↦ a / (a - al)) a = (-al) / (a - al) ^ 2 := by
  have hder : HasDerivAt (fun a ↦ a / (a - al)) _ a :=
    (hasDerivAt_id' _).fun_div ((hasDerivAt_id' _).sub_const al) hne
  rw [hder.deriv]
  ring

/-- At zero field-like torque, b = 0, the factor R reduces to r = a/(a−al), provided the denominators are nonzero. -/
theorem error_rate_factor_without_field_like_torque (a al : ℝ) (ha : 0 < a) (hal : 0 < al)
    (hne : 2 * a + al * ((a ^ 2 + 0 ^ 2) / (a ^ 2 + 0 ^ 2 - a * al - 0)) ≠ 0)
    (hne1 : a ^ 2 + 0 ^ 2 - a * al - 0 ≠ 0) (hne2 : a - al ≠ 0) :
    ((a ^ 2 + 0 ^ 2) / (a ^ 2 + 0 ^ 2 - a * al - 0)) ^ 2 * (2 * a - al) / (2 * a + al * ((a ^ 2 + 0 ^ 2) / (a ^ 2 + 0 ^ 2 - a * al - 0))) = a / (a - al) := by
  grind

/-- For the field-like torque b = −al·a of the Gilbert form, the factor R equals (2a−al)/(2a+al), provided the denominators are nonzero. -/
theorem error_rate_factor_for_gilbert_form (a al : ℝ) (ha : 0 < a) (hal : 0 < al)
    (hne : 2 * a + al * ((a ^ 2 + ((-al) * a) ^ 2) / (a ^ 2 + ((-al) * a) ^ 2 - a * al - (-al) * a)) ≠ 0)
    (hne1 : a ^ 2 + ((-al) * a) ^ 2 - a * al - (-al) * a ≠ 0) :
    ((a ^ 2 + ((-al) * a) ^ 2) / (a ^ 2 + ((-al) * a) ^ 2 - a * al - (-al) * a)) ^ 2 * (2 * a - al) / (2 * a + al * ((a ^ 2 + ((-al) * a) ^ 2) / (a ^ 2 + ((-al) * a) ^ 2 - a * al - (-al) * a))) = (2 * a - al) / (2 * a + al) := by
  grind

end WriteErrorRateOfAPerpendicular
